import Mathlib

/-!
# Output voltages of a current-mode logic gate during switching

A current-mode logic gate divides a constant tail current It between two branches, A and B. Each branch is connected to the supply voltage Vd through a load resistance Rl, and each branch's output has a constant capacitance Cl to ground. J is the larger branch current minus the smaller one. The gate is settled with the larger current in branch A until, at time zero, the two branch currents swap instantly. From then on A carries (It − J)/2 and B carries (It + J)/2, independent of the output voltages. The time since the swap is t, and vA and vB are the output voltages of A and B to ground at time t, given as explicit exponential functions of time.
-/

open Real

namespace OutputVoltagesOfACurrentMode

/-- The given voltage of output A satisfies the current balance at its node: the capacitor's charging current equals the current through the load resistor minus the branch current (It − J)/2. -/
theorem rising_output_satisfies_current_balance (t Vd Cl Rl It J vA : ℝ) (ht : 0 < t) (hVd : 0 < Vd) (hCl : 0 < Cl) (hRl : 0 < Rl)
    (hIt : 0 < It) (hJ : 0 < J)
    (evA : vA = Vd - Rl * (It - J) / 2 - Rl * J * exp ((-t) / (Rl * Cl))) :
    Cl * deriv (fun t ↦ Vd - Rl * (It - J) / 2 - Rl * J * exp ((-t) / (Rl * Cl))) t = (Vd - vA) / Rl - (It - J) / 2 := by
  subst evA
  have hder : HasDerivAt (fun t ↦ Vd - Rl * (It - J) / 2 - Rl * J * exp ((-t) / (Rl * Cl))) _ t :=
    (((hasDerivAt_id' _).fun_neg.div_const (Rl * Cl)).exp.const_mul (Rl * J)).const_sub (Vd - Rl * (It - J) / 2)
  rw [hder.deriv]
  field_simp
  ring

/-- The given voltage of output B satisfies the current balance at its node: the capacitor's charging current equals the current through the load resistor minus the branch current (It + J)/2. -/
theorem falling_output_satisfies_current_balance (t Vd Cl Rl It J vB : ℝ) (ht : 0 < t) (hVd : 0 < Vd) (hCl : 0 < Cl) (hRl : 0 < Rl)
    (hIt : 0 < It) (hJ : 0 < J)
    (evB : vB = Vd - Rl * (It + J) / 2 + Rl * J * exp ((-t) / (Rl * Cl))) :
    Cl * deriv (fun t ↦ Vd - Rl * (It + J) / 2 + Rl * J * exp ((-t) / (Rl * Cl))) t = (Vd - vB) / Rl - (It + J) / 2 := by
  subst evB
  have hder : HasDerivAt (fun t ↦ Vd - Rl * (It + J) / 2 + Rl * J * exp ((-t) / (Rl * Cl))) _ t :=
    (((hasDerivAt_id' _).fun_neg.div_const (Rl * Cl)).exp.const_mul (Rl * J)).const_add (Vd - Rl * (It + J) / 2)
  rw [hder.deriv]
  field_simp
  ring

/-- At time t after the swap, the voltage difference vA − vB between the outputs is Rl·J·(1 − 2·exp(−t/(Rl·Cl))). -/
theorem differential_output_after_swap (t Vd Cl Rl It J vA vB : ℝ) (ht : 0 < t) (hVd : 0 < Vd) (hCl : 0 < Cl) (hRl : 0 < Rl)
    (hIt : 0 < It) (hJ : 0 < J)
    (evA : vA = Vd - Rl * (It - J) / 2 - Rl * J * exp ((-t) / (Rl * Cl)))
    (evB : vB = Vd - Rl * (It + J) / 2 + Rl * J * exp ((-t) / (Rl * Cl))) :
    vA - vB = Rl * J * (1 - 2 * exp ((-t) / (Rl * Cl))) := by
  subst evB evA
  ring

/-- At every time t after the swap, the currents through the two load resistors add up to the tail current It. -/
theorem supply_current_eq_tail_current (t Vd Cl Rl It J vA vB : ℝ) (ht : 0 < t) (hVd : 0 < Vd) (hCl : 0 < Cl) (hRl : 0 < Rl)
    (hIt : 0 < It) (hJ : 0 < J)
    (evA : vA = Vd - Rl * (It - J) / 2 - Rl * J * exp ((-t) / (Rl * Cl)))
    (evB : vB = Vd - Rl * (It + J) / 2 + Rl * J * exp ((-t) / (Rl * Cl))) :
    (Vd - vA) / Rl + (Vd - vB) / Rl = It := by
  subst evB evA
  field_simp
  ring

end OutputVoltagesOfACurrentMode
